import Mathlib

/-!
# Bifluoride in an acidic HF film: charge balance and order in free HF

A uniform liquid film of water and methanol contains dissolved hydrogen fluoride. The solution is ideal and dilute, at fixed temperature and solvent composition, and electrically neutral, with H⁺, F⁻ and HF₂⁻ as its only ions. Two reactions are at equilibrium: HF ⇌ H⁺ + F⁻, with constant a = [H⁺][F⁻]/[HF], and HF + F⁻ ⇌ HF₂⁻, with constant q = [HF₂⁻]/([HF][F⁻]).

The concentration of free, undissociated HF is u, that of F⁻ is f, and that of HF₂⁻ is b. The order of bifluoride in free HF is the slope ∂ ln b/∂ ln u at fixed a and q, which is 1 + 1/(2(1 + q·u)) in this model.
-/

open Real

namespace BifluorideInAnAcidicHfFilm

/-- For f = √(a·u/(1 + q·u)) and b = q·u·f, the proton concentration a·u/f given by the dissociation equilibrium equals the sum of the fluoride and bifluoride concentrations. -/
theorem proton_concentration_eq_fluoride_add_bifluoride (u a q f b : ℝ) (hu : 0 < u) (ha : 0 < a) (hq : 0 < q) (ef : f = √(a * u / (1 + q * u)))
    (eb : b = q * u * f) :
    a * u / f = f + b := by
  subst eb ef
  grind

/-- The derivative of the order 1 + 1/(2(1 + q·u)) with respect to ln u, at fixed q, is −q·u/(2(1 + q·u)²). -/
theorem log_slope_of_bifluoride_order (u q : ℝ) (hu : 0 < u) (hq : 0 < q) :
    u * deriv (fun u ↦ 1 + 1 / (2 * (1 + q * u))) u = (-q) * u / (2 * (1 + q * u) ^ 2) := by
  have hder : HasDerivAt (fun u ↦ 1 + 1 / (2 * (1 + q * u))) _ u :=
    ((hasDerivAt_const _ 1).fun_div ((((hasDerivAt_id' _).const_mul q).const_add 1).const_mul 2) (by positivity)).const_add 1
  rw [hder.deriv]
  field_simp
  ring

end BifluorideInAnAcidicHfFilm
